import Mathlib

/-!
# Level-shift error in second-order multireference perturbation theory

In second-order multireference perturbation theory, an external function with real denominator D (its zeroth-order energy minus the reference state's) and complex coupling V = p+iq contributes −W2/D to the energy, where W2 = p²+q² = |V|². A level shift s > 0 replaces D in the first-order equation by D+s (real shift) or by D±is, averaging the two solutions (imaginary shift). An amplitude t gives the projected energy term Re(V*t) and the corrected (Hylleraas) term D|t|²+2Re(V*t).

The resulting closed forms are taken as premises. For the real shift, eR = −W2/(D+s) is the projected term and jR = −W2(D+2s)/(D+s)² the corrected term. For the imaginary shift, the corrected term is jI = −W2·D(D²+2s²)/(D²+s²)². The fractions of the unshifted amplitude −V/D removed by the real and imaginary shifts are rR = s/(D+s) and rI = s²/(D²+s²).
-/

open Real

namespace LevelShiftErrorInSecondOrder

/-- For D ≠ 0 and D + s ≠ 0, the corrected term for the real shift is the unshifted term −|V|²/D times 1 − rR². -/
theorem real_shift_corrected_term_via_removed_fraction (D p q s W2 jR rR : ℝ) (hs : 0 < s) (hne : (D + s) ^ 2 ≠ 0) (hne1 : D + s ≠ 0)
    (hne2 : D ≠ 0) (eW2 : W2 = p ^ 2 + q ^ 2) (ejR : jR = (-W2) * (D + 2 * s) / (D + s) ^ 2)
    (erR : rR = s / (D + s)) :
    jR = (-W2) / D * (1 - rR ^ 2) := by
  subst erR ejR eW2
  field_simp
  ring

/-- For D + s ≠ 0, the corrected term for the real shift is jR = eR − s·∂eR/∂s, the tangent to the projected term at shift s followed back to zero shift. -/
theorem real_shift_corrected_term_is_tangent_extrapolation (D p q s W2 eR jR : ℝ) (hs : 0 < s) (hne : D + s ≠ 0) (hne1 : (D + s) ^ 2 ≠ 0)
    (eW2 : W2 = p ^ 2 + q ^ 2) (eeR : eR = (-W2) / (D + s))
    (ejR : jR = (-W2) * (D + 2 * s) / (D + s) ^ 2) :
    eR - s * deriv (fun s ↦ (-(p ^ 2 + q ^ 2)) / (D + s)) s = jR := by
  subst ejR eeR eW2
  have hder : HasDerivAt (fun s ↦ (-(p ^ 2 + q ^ 2)) / (D + s)) _ s :=
    (hasDerivAt_const _ (-(p ^ 2 + q ^ 2))).fun_div ((hasDerivAt_id' _).const_add D) hne
  rw [hder.deriv]
  field_simp
  ring

/-- For D + s ≠ 0, the derivative of the corrected term jR with respect to the denominator D, at fixed real shift s, is |V|²(D + 3s)/(D + s)³. -/
theorem real_shift_corrected_term_derivative_in_denominator (D p q s W2 : ℝ) (hs : 0 < s) (hne : (D + s) ^ 2 ≠ 0) (hne1 : (D + s) ^ 3 ≠ 0)
    (eW2 : W2 = p ^ 2 + q ^ 2) :
    deriv (fun D ↦ (-(p ^ 2 + q ^ 2)) * (D + 2 * s) / (D + s) ^ 2) D = W2 * (D + 3 * s) / (D + s) ^ 3 := by
  subst eW2
  have hder : HasDerivAt (fun D ↦ (-(p ^ 2 + q ^ 2)) * (D + 2 * s) / (D + s) ^ 2) _ D :=
    (((hasDerivAt_id' _).add_const (2 * s)).const_mul (-(p ^ 2 + q ^ 2))).fun_div (((hasDerivAt_id' _).add_const s).fun_pow 2) hne
  rw [hder.deriv]
  grind

/-- For D ≠ 0, the corrected term for the imaginary shift is the unshifted term −|V|²/D times 1 − rI². -/
theorem imaginary_shift_corrected_term_via_removed_fraction (D p q s W2 jI rI : ℝ) (hs : 0 < s) (hne : (D ^ 2 + s ^ 2) ^ 2 ≠ 0)
    (hne1 : D ^ 2 + s ^ 2 ≠ 0) (hne2 : D ≠ 0) (eW2 : W2 = p ^ 2 + q ^ 2)
    (ejI : jI = (-W2) * D * (D ^ 2 + 2 * s ^ 2) / (D ^ 2 + s ^ 2) ^ 2)
    (erI : rI = s ^ 2 / (D ^ 2 + s ^ 2)) :
    jI = (-W2) / D * (1 - rI ^ 2) := by
  subst erI ejI eW2
  field_simp
  ring

/-- For D ≠ 0 and D + s ≠ 0, the slope of the corrected term with respect to the real shift satisfies (s/2)·∂jR/∂s = (|V|²/D)·rR²·(1 − rR). -/
theorem real_shift_corrected_term_slope_in_shift (D p q s W2 rR : ℝ) (hs : 0 < s) (hne : D + s ≠ 0) (hne1 : (D + s) ^ 2 ≠ 0)
    (hne2 : D ≠ 0) (eW2 : W2 = p ^ 2 + q ^ 2) (erR : rR = s / (D + s)) :
    s * deriv (fun s ↦ (-(p ^ 2 + q ^ 2)) * (D + 2 * s) / (D + s) ^ 2) s / 2 = W2 / D * rR ^ 2 * (1 - rR) := by
  subst erR eW2
  have hder : HasDerivAt (fun s ↦ (-(p ^ 2 + q ^ 2)) * (D + 2 * s) / (D + s) ^ 2) _ s :=
    ((((hasDerivAt_id' _).const_mul 2).const_add D).const_mul (-(p ^ 2 + q ^ 2))).fun_div (((hasDerivAt_id' _).const_add D).fun_pow 2) hne1
  rw [hder.deriv]
  field_simp
  ring

/-- For real and imaginary shifts of the same size s, with D + s ≠ 0, the removed fractions of the amplitude differ by rR − rI = sD(D − s)/((D + s)(D² + s²)). -/
theorem difference_of_removed_fractions_at_equal_shifts (D s rI rR : ℝ) (hs : 0 < s) (hne : D ^ 2 + s ^ 2 ≠ 0) (hne1 : D + s ≠ 0)
    (hne2 : (D + s) * (D ^ 2 + s ^ 2) ≠ 0) (erI : rI = s ^ 2 / (D ^ 2 + s ^ 2))
    (erR : rR = s / (D + s)) :
    rR - rI = s * D * (D - s) / ((D + s) * (D ^ 2 + s ^ 2)) := by
  subst erR erI
  field_simp
  ring

end LevelShiftErrorInSecondOrder
